import Mathlib

/-!
# Error propagation for CuPt order in GaInP

In CuPt-ordered GaInP, alternate (111) cation planes A and B, equal in number of sites, have Ga fractions x + S/2 and x − S/2, where x is the mean Ga fraction and S the order parameter. The plane-averaged readings a (plane A) and b (plane B) are on a scale linear in the Ga fraction, 0 for InP and 1 for GaP. Each reading takes a share t of its signal from the other kind of plane. The values inferred from the readings are then x = (a + b)/2 and S = (a − b)/(1 − 2t); the latter is called fS. The standard uncertainty is u for each reading and w for t. The three errors are taken as independent and propagated to first order, so that a variance is the sum of squared partial derivatives times squared uncertainties.
-/

open Real

namespace ErrorPropagationForCuptOrderIn

/-- At fixed readings, the derivative of the inferred order parameter with respect to the share t is 2·fS/(1 − 2t). -/
theorem deriv_order_parameter_wrt_signal_share (a b t fS : ℝ) (ha : 0 < a) (hb : 0 < b) (ht : 0 < t) (hne : 1 - 2 * t ≠ 0)
    (efS : fS = (a - b) / (1 - 2 * t)) :
    deriv (fun t ↦ (a - b) / (1 - 2 * t)) t = 2 * fS / (1 - 2 * t) := by
  subst efS
  have hder : HasDerivAt (fun t ↦ (a - b) / (1 - 2 * t)) _ t :=
    (hasDerivAt_const _ (a - b)).fun_div (((hasDerivAt_id' _).const_mul 2).const_sub 1) hne
  rw [hder.deriv]
  field_simp
  ring

/-- The first-order variance of the inferred mean Ga fraction (a + b)/2 is u²/2, with the sensitivity to t entered as zero. -/
theorem variance_of_mean_ga_fraction (a b u w : ℝ) (ha : 0 < a) (hb : 0 < b) (hu : 0 < u) (hw : 0 < w) :
    (deriv (fun a ↦ (a + b) / 2) a) ^ 2 * u ^ 2 + (deriv (fun b ↦ (a + b) / 2) b) ^ 2 * u ^ 2 + 0 ^ 2 * w ^ 2 = u ^ 2 / 2 := by
  have hder1 : HasDerivAt (fun a ↦ (a + b) / 2) _ a :=
    ((hasDerivAt_id' _).add_const b).div_const 2
  have hder2 : HasDerivAt (fun b ↦ (a + b) / 2) _ b :=
    ((hasDerivAt_id' _).const_add a).div_const 2
  rw [hder1.deriv, hder2.deriv]
  ring

/-- The first-order variance of the inferred order parameter, with contributions from both readings and from t, is (2u² + 4·fS²·w²)/(1 − 2t)². -/
theorem variance_of_order_parameter (a b u w t fS : ℝ) (ha : 0 < a) (hb : 0 < b) (hu : 0 < u) (hw : 0 < w) (ht : 0 < t)
    (hne : 1 - 2 * t ≠ 0) (hne1 : (1 - 2 * t) ^ 2 ≠ 0) (efS : fS = (a - b) / (1 - 2 * t)) :
    (deriv (fun a ↦ (a - b) / (1 - 2 * t)) a) ^ 2 * u ^ 2 + (deriv (fun b ↦ (a - b) / (1 - 2 * t)) b) ^ 2 * u ^ 2 + (deriv (fun t ↦ (a - b) / (1 - 2 * t)) t) ^ 2 * w ^ 2 = (2 * u ^ 2 + 4 * fS ^ 2 * w ^ 2) / (1 - 2 * t) ^ 2 := by
  subst efS
  have hder1 : HasDerivAt (fun a ↦ (a - b) / (1 - 2 * t)) _ a :=
    ((hasDerivAt_id' _).sub_const b).div_const (1 - 2 * t)
  have hder2 : HasDerivAt (fun b ↦ (a - b) / (1 - 2 * t)) _ b :=
    ((hasDerivAt_id' _).const_sub a).div_const (1 - 2 * t)
  have hder3 : HasDerivAt (fun t ↦ (a - b) / (1 - 2 * t)) _ t :=
    (hasDerivAt_const _ (a - b)).fun_div (((hasDerivAt_id' _).const_mul 2).const_sub 1) hne
  rw [hder1.deriv, hder2.deriv, hder3.deriv]
  field_simp
  ring

end ErrorPropagationForCuptOrderIn
